import Mathlib

/-!
# Charge loss from the storage node of a two-transistor gain cell

A storage node of constant capacitance cc leaks through a write transistor of width Wd and length Ld to a bit line at zero potential. The channel potential is flat, and Boltzmann electrons diffuse quasi-statically with coefficient Dd; ph is the thermal voltage kT/q. Their sheet density falls linearly with distance x from the source, from ns to ns·exp(−v0/ph), where v0 is the node potential at the start of the hold. At node potential V the outgoing current is io·(1 − exp(−V/ph)), with io the off-current; tt is the elapsed time.

Alternatively, arrivals at the node are counted as a Poisson variable with generating function G(z) = exp(λ(z − 1)). The allowed loss is nn electrons. An extra gate margin of y·m·ph, where 1/m is the gate-to-channel coupling, lowers the mean count λ from nn to nn·exp(−y).
-/

open Real

namespace ChargeLossFromTheStorageNode

/-- For the linear density profile from ns at the source to ns·exp(−v0/ph) at the node, the electron flow, −Dd·Wd times the density gradient, equals Dd·ns·(Wd/Ld)·(1 − exp(−v0/ph)), independent of x. -/
theorem diffusive_electron_flow_of_linear_profile (x ph v0 ns Wd Ld Dd : ℝ) (hx : 0 < x) (hph : 0 < ph) (hv0 : 0 < v0) (hns : 0 < ns)
    (hWd : 0 < Wd) (hLd : 0 < Ld) (hDd : 0 < Dd) :
    (-Dd) * Wd * deriv (fun x ↦ ns + (ns * exp ((-v0) / ph) - ns) * x / Ld) x = Dd * ns * (Wd / Ld) * (1 - exp ((-v0) / ph)) := by
  have hder : HasDerivAt (fun x ↦ ns + (ns * exp ((-v0) / ph) - ns) * x / Ld) _ x :=
    (((hasDerivAt_id' _).const_mul (ns * exp ((-v0) / ph) - ns)).div_const Ld).const_add ns
  rw [hder.deriv]
  ring

/-- The waveform V = ph·ln A, with A = 1 + (exp(v0/ph) − 1)·exp(−io·tt/(cc·ph)), satisfies the charge balance cc·dV/dtt = −io·(1 − 1/A), where 1/A is exp(−V/ph). -/
theorem node_waveform_satisfies_charge_balance (tt ph cc io v0 : ℝ) (htt : 0 < tt) (hph : 0 < ph) (hcc : 0 < cc) (hio : 0 < io)
    (hv0 : 0 < v0) (hne : 1 + (exp (v0 / ph) - 1) * exp ((-io) * tt / (cc * ph)) ≠ 0) :
    cc * deriv (fun tt ↦ ph * log (1 + (exp (v0 / ph) - 1) * exp ((-io) * tt / (cc * ph)))) tt = (-io) * (1 - 1 / (1 + (exp (v0 / ph) - 1) * exp ((-io) * tt / (cc * ph)))) := by
  have hder : HasDerivAt (fun tt ↦ ph * log (1 + (exp (v0 / ph) - 1) * exp ((-io) * tt / (cc * ph)))) _ tt :=
    ((((((hasDerivAt_id' _).const_mul (-io)).div_const (cc * ph)).exp.const_mul (exp (v0 / ph) - 1)).const_add 1).log hne).const_mul ph
  rw [hder.deriv]
  grind

/-- For the mean count λ = nn·exp(−y), the exponent −y·nn + λ·(exp(y) − 1) of the Markov bound exp(−y·nn)·G(exp(y)) equals −nn·(y − 1 + exp(−y)). -/
theorem poisson_tail_bound_exponent_simplifies (y nn : ℝ) (hy : 0 < y) (hnn : 0 < nn) :
    (-y) * nn + nn * exp (-y) * (exp y - 1) = (-nn) * (y - 1 + exp (-y)) := by
  simp only [Real.exp_add, Real.exp_sub, Real.exp_neg]
  field_simp
  ring

end ChargeLossFromTheStorageNode
